import Mathlib

/-!
# Mott transition in the 1/r Hubbard model: pair energy, half-filled energy and double occupancy

Electrons on a ring of L sites have dispersion ε(k) = tk, band width ws = 2πt and on-site repulsion us. The spectrum is assumed, as a conjecture, to be that of the Gebhard–Ruckenstein effective Hamiltonian on L slots. At slot position x = j/L, Rx abbreviates √((ws+us)² − 4·ws·us·x), Jx is the energy lowering of a neighbouring ↑↓ pair, and px is that pair's energy per electron. The resulting ground-state energy per site at half filling for L → ∞ is taken as given: −ws/4 + us/4 − us²/(12·ws) for us ≤ ws (metallic branch), and eins = −ws²/(12·us) for us ≥ ws (insulating branch). Its derivative with respect to us is the double occupancy. M = L/2 is the number of electrons per spin at half filling.
-/

open Real

namespace MottTransitionInTheRHubbard

/-- The energy 2·px of an ↑↓ pair equals the band energy ws·(2x − 1) of its two slots minus the coupling Jx. -/
theorem pair_energy_eq_band_energy_sub_coupling (ws us x Rx Jx px : ℝ) (hws : 0 < ws) (hus : 0 < us) (hx : 0 < x)
    (eRx : Rx = √((ws + us) ^ 2 - 4 * ws * us * x))
    (eJx : Jx = (ws * (2 * x - 1) - us + Rx) / 2)
    (epx : px = (us + ws * (2 * x - 1) - Rx) / 4) :
    2 * px = ws * (2 * x - 1) - Jx := by
  subst epx eJx eRx
  ring

/-- At us = ws, the metallic branch of the half-filled energy per site equals −ws/12. -/
theorem metallic_energy_at_critical_interaction (ws : ℝ) (hws : 0 < ws) :
    (-ws) / 4 + ws / 4 - ws ^ 2 / (12 * ws) = (-ws) / 12 := by
  field_simp
  ring

/-- At us = ws, the insulating branch of the half-filled energy per site equals −ws/12. -/
theorem insulating_energy_at_critical_interaction (ws : ℝ) (hws : 0 < ws) :
    (-ws ^ 2) / (12 * ws) = (-ws) / 12 := by
  field_simp

/-- The expression M(2M² + 1)/3 for the number of intermediate states in second-order perturbation theory equals L(L² + 2)/12 with L = 2M. -/
theorem intermediate_state_count_expressions_agree (M : ℝ) (hM : 0 < M) :
    M * (2 * M ^ 2 + 1) / 3 = 2 * M * ((2 * M) ^ 2 + 2) / 12 := by
  ring

/-- The derivative of the insulating energy branch −ws²/(12·us) with respect to us, the double occupancy, equals ws²/(12·us²). -/
theorem insulating_double_occupancy (ws us : ℝ) (hws : 0 < ws) (hus : 0 < us) :
    deriv (fun us ↦ (-ws ^ 2) / (12 * us)) us = ws ^ 2 / (12 * us ^ 2) := by
  have hder : HasDerivAt (fun us ↦ (-ws ^ 2) / (12 * us)) _ us :=
    (hasDerivAt_const _ (-ws ^ 2)).fun_div ((hasDerivAt_id' _).const_mul 12) (by positivity)
  rw [hder.deriv]
  ring

/-- At us = ws, the derivative of the insulating energy branch with respect to us, the double occupancy, equals 1/12. -/
theorem insulating_double_occupancy_at_critical_interaction (ws : ℝ) (hws : 0 < ws) :
    deriv (fun us ↦ (-ws ^ 2) / (12 * us)) ws = 1 / 12 := by
  have hder : HasDerivAt (fun us ↦ (-ws ^ 2) / (12 * us)) _ ws :=
    (hasDerivAt_const _ (-ws ^ 2)).fun_div ((hasDerivAt_id' _).const_mul 12) (by positivity)
  rw [hder.deriv]
  field_simp
  ring

/-- On the insulating branch, the kinetic energy per site, that is, the energy eins minus us times the double occupancy, equals −ws²/(6·us). -/
theorem insulating_kinetic_energy (ws us eins : ℝ) (hws : 0 < ws) (hus : 0 < us) (eeins : eins = (-ws ^ 2) / (12 * us)) :
    eins - us * deriv (fun us ↦ (-ws ^ 2) / (12 * us)) us = (-ws ^ 2) / (6 * us) := by
  subst eeins
  have hder : HasDerivAt (fun us ↦ (-ws ^ 2) / (12 * us)) _ us :=
    (hasDerivAt_const _ (-ws ^ 2)).fun_div ((hasDerivAt_id' _).const_mul 12) (by positivity)
  rw [hder.deriv]
  field_simp
  ring

end MottTransitionInTheRHubbard
